import Mathlib

/-!
# Gibbs equation for the spreading pressure of molecular and dissociative Langmuir layers

An ideal gas at pressure u and fixed temperature T is in equilibrium with a layer on an inert solid with Nₛ equivalent sites per area. Each site holds at most one particle, and adsorbed particles do not interact. The spreading pressure Π, the lowering of the surface free energy, obeys the Gibbs equation u dΠ/du = kTΓ, where k is Boltzmann's constant and Γ counts adsorbed gas molecules per area.

If molecules stay whole, the occupied fraction of sites is θ = au/(1 + au), with a the molecular adsorption constant, and Γ = Nₛθ. If each splits into two fragments occupying one site each, θ = √(bu)/(1 + √(bu)), with b the dissociative adsorption constant, and Γ = Nₛθ/2. Both a and b are inverse pressures. The theorems differentiate the expressions for Π/(NₛkT) with respect to u; log is the natural logarithm.
-/

open Real

namespace GibbsEquationForTheSpreadingPressure

/-- For positive adsorption constant a and pressure u, the pressure times the pressure derivative of ln(1 + au), the expression for Π/(NₛkT) of the molecular layer, equals the occupied fraction θ = au/(1 + au). -/
theorem molecular_log_pressure_slope_eq_coverage (a u : ℝ) (ha : 0 < a) (hu : 0 < u) :
    u * deriv (fun u ↦ log (1 + a * u)) u = a * u / (1 + a * u) := by
  have hder : HasDerivAt (fun u ↦ log (1 + a * u)) _ u :=
    (((hasDerivAt_id' _).const_mul a).const_add 1).log (by positivity)
  rw [hder.deriv]
  ring

/-- For positive adsorption constant b and pressure u, the pressure times the pressure derivative of ln(1 + √(bu)), the expression for Π/(NₛkT) of the dissociative layer, equals half the occupied fraction θ = √(bu)/(1 + √(bu)). -/
theorem dissociative_log_pressure_slope_eq_half_coverage (b u : ℝ) (hb : 0 < b) (hu : 0 < u) :
    u * deriv (fun u ↦ log (1 + √(b * u))) u = √(b * u) / (1 + √(b * u)) / 2 := by
  have hder : HasDerivAt (fun u ↦ log (1 + √(b * u))) _ u :=
    ((((hasDerivAt_id' _).const_mul b).sqrt (by positivity)).const_add 1).log (by positivity)
  rw [hder.deriv]
  grind

end GibbsEquationForTheSpreadingPressure
